import Mathlib

/-!
# Jahn–Teller E⊗e problem: trough, barrier and splitting of the warped Mexican hat

An orbital doublet of an octahedral complex couples, to second order, to a doubly degenerate bond-stretching distortion of amplitude r and shape angle φ. With fixed nuclei and no spin-dependent terms or magnetic field, the two energy sheets, measured from the undistorted doublet, are

E± = ½·Ks·r² ± r·√(F² + G²r² + 2FGr·cos 3φ).

Ks is the force constant, F and G are the linear and quadratic coupling constants, f = |F| > 0 and g = |G|. The symbol kk = Ks − 2g > 0 is the radial curvature at the minima of E₋; for G = 0 it is the force constant itself. For G ≠ 0 the lower sheet has three minima, at amplitude ra = f/(Ks − 2g) and depth Ej = f²/(2(Ks − 2g)), the Jahn–Teller energy. Saddles of depth f²/(2(Ks + 2g)) separate them. The theorems are algebraic identities between expressions from this model.
-/

open Real

namespace JahnTellerEEProblemTrough

/-- With linear coupling only, the lower sheet kk·r²/2 − f·r equals kk·(r − f/kk)²/2 − f²/(2·kk), a parabola in r with its vertex at the trough radius f/kk and depth f²/(2·kk). -/
theorem linear_coupling_lower_sheet_completed_square (r f kk : ℝ) (hr : 0 < r) (hf : 0 < f) (hkk : 0 < kk) :
    kk * r ^ 2 / 2 - f * r = kk * (r - f / kk) ^ 2 / 2 - f ^ 2 / (2 * kk) := by
  field_simp
  ring

/-- The two expressions for the barrier between minima, 4·Ej·g/(Ks + 2g) and 2g·f²/(Ks² − 4g²), are equal. -/
theorem barrier_in_terms_of_jahn_teller_energy (f g kk Ks Ej : ℝ) (hf : 0 < f) (hg : 0 < g) (hkk : 0 < kk) (hne : 2 * (Ks - 2 * g) ≠ 0)
    (hne1 : Ks ^ 2 - 4 * g ^ 2 ≠ 0) (eKs : Ks = kk + 2 * g)
    (eEj : Ej = f ^ 2 / (2 * (Ks - 2 * g))) :
    4 * Ej * g / (Ks + 2 * g) = 2 * g * f ^ 2 / (Ks ^ 2 - 4 * g ^ 2) := by
  subst eEj eKs
  grind

/-- The splitting of the two sheets at a minimum, given by 2·ra·(f + g·ra), equals 4·Ej·(Ks − g)/(Ks − 2g). -/
theorem splitting_at_minimum_in_terms_of_jahn_teller_energy (f g kk Ks Ej ra : ℝ) (hf : 0 < f) (hg : 0 < g) (hkk : 0 < kk)
    (hne : 2 * (Ks - 2 * g) ≠ 0) (hne1 : Ks - 2 * g ≠ 0) (eKs : Ks = kk + 2 * g)
    (eEj : Ej = f ^ 2 / (2 * (Ks - 2 * g))) (era : ra = f / (Ks - 2 * g)) :
    2 * ra * (f + g * ra) = 4 * Ej * (Ks - g) / (Ks - 2 * g) := by
  subst era eEj eKs
  field_simp
  ring

end JahnTellerEEProblemTrough
